import Mathlib

/-!
# Avalanche gain of a photodiode with local ionisation

Electrons drift from 0 to Lx across a depleted layer, holes the opposite way. Ionisation is local, the field is fixed, and no carriers recombine or enter from outside. The mean gain M counts a primary pair and all its descendants.

For constant ionisation coefficients, b is the hole coefficient β, s = α − β is the electron coefficient's excess over it, and Mc is the gain formula for a pair born at position x.

For position-dependent coefficients, at one point: ca = α, cb = β; je and jh are the stationary electron and hole fluxes; Gs is the primary generation rate; As and Bs are the mean numbers of pairs descended from the electron and hole of a pair born there. Thus M = 1 + As + Bs, and r = ca·je + cb·jh + Gs is the total pair creation rate.
-/

open Real

namespace AvalancheGainOfAPhotodiodeWith

/-- For constant coefficients α > β > 0 and a nonzero denominator, the gain formula Mc = s·exp(−s·x)/((b + s)·exp(−s·Lx) − b) has derivative −s·Mc = −(α − β)·Mc with respect to the birth position x. -/
theorem gain_derivative_for_constant_coefficients (x s b Lx Mc : ℝ) (hx : 0 < x) (hs : 0 < s) (hb : 0 < b) (hLx : 0 < Lx)
    (hne : (b + s) * exp ((-s) * Lx) - b ≠ 0)
    (eMc : Mc = s * exp ((-s) * x) / ((b + s) * exp ((-s) * Lx) - b)) :
    deriv (fun x ↦ s * exp ((-s) * x) / ((b + s) * exp ((-s) * Lx) - b)) x = (-s) * Mc := by
  subst eMc
  have hder : HasDerivAt (fun x ↦ s * exp ((-s) * x) / ((b + s) * exp ((-s) * Lx) - b)) _ x :=
    (((hasDerivAt_id' _).const_mul (-s)).exp.const_mul s).div_const ((b + s) * exp ((-s) * Lx) - b)
  rw [hder.deriv]
  ring

/-- The expression −ca·M·je + As·r − cb·M·jh + Bs·r equals M·Gs − r. This is an algebraic identity for the product-rule terms of d/dx (As·je − Bs·jh), written with the x-derivatives As′ = −ca·M, Bs′ = cb·M, je′ = r and jh′ = −r inserted. -/
theorem weighted_flux_terms_eq_gain_times_generation_sub_creation_rate (ca cb je jh Gs As Bs : ℝ) (hca : 0 < ca) (hcb : 0 < cb) (hje : 0 < je) (hjh : 0 < jh)
    (hGs : 0 < Gs) (hAs : 0 < As) (hBs : 0 < Bs) :
    (-ca) * (1 + As + Bs) * je + As * (ca * je + cb * jh + Gs) - cb * (1 + As + Bs) * jh + Bs * (ca * je + cb * jh + Gs) = (1 + As + Bs) * Gs - (ca * je + cb * jh + Gs) := by
  ring

end AvalancheGainOfAPhotodiodeWith
